import Mathlib

/-!
# Adatom density at the edges of a terrace between steps

Adatoms on a crystal terrace between two straight, parallel steps diffuse with coefficient Dd, desorb after a mean lifetime ta and arrive from the vapour at the rate Fl per unit area. The terrace has width L, and ce is the adatom density in equilibrium with a step. The steps are treated as standing still and the density as stationary. With x measured from the middle of the terrace, the density profile considered is c(x) = Fl·ta + (ce − Fl·ta)·cosh(x/√(Dd·ta))/cosh(L/(2√(Dd·ta))), where √(Dd·ta) is the diffusion length. The terrace edges lie at x = L/2 and x = −L/2.
-/

open Real

namespace AdatomDensityAtTheEdgesOf

/-- At the right edge of the terrace, x = L/2, the density profile takes the equilibrium value ce. -/
theorem density_at_right_edge_eq_equilibrium (L Dd ta Fl ce : ℝ) (hL : 0 < L) (hDd : 0 < Dd) (hta : 0 < ta) (hFl : 0 < Fl)
    (hce : 0 < ce) :
    Fl * ta + (ce - Fl * ta) * cosh (L / 2 / √(Dd * ta)) / cosh (L / (2 * √(Dd * ta))) = ce := by
  field_simp
  ring

/-- At the left edge of the terrace, x = −L/2, the density profile takes the equilibrium value ce. -/
theorem density_at_left_edge_eq_equilibrium (L Dd ta Fl ce : ℝ) (hL : 0 < L) (hDd : 0 < Dd) (hta : 0 < ta) (hFl : 0 < Fl)
    (hce : 0 < ce) :
    Fl * ta + (ce - Fl * ta) * cosh ((-L) / 2 / √(Dd * ta)) / cosh (L / (2 * √(Dd * ta))) = ce := by
  simp only [Real.sinh_eq, Real.cosh_eq, Real.tanh_eq_sinh_div_cosh]
  field_simp
  ring

end AdatomDensityAtTheEdgesOf
